import Mathlib

/-!
# Transit frequency of a transistor with access resistances and output conductance

A linear small-signal transistor has transconductance ym, output conductance yo, gate-source capacitance ca, gate-drain capacitance cb, and source and drain series resistances ra and rb, all frequency-independent. No direct gate current flows; the outer source and drain are signal-grounded. Abbreviate rr = ra+rb, kk = (ca+cb)·yo+ym·cb, pp = ca·cb, aa = ca+cb+rr·kk, bb = cb+ra·kk and dd = 1+ym·ra+yo·rr.

The following circuit results are taken as given. The short-circuit current gain is h₂₁ = (ym−p·bb−p²·ra·pp)/(p·aa+p²·rr·pp), where p stands for jω (ω is the angular frequency) but is real in the theorem using it. The gain's low-frequency asymptote has magnitude one at the transit frequency f_T, so 1/(2πf_T) = aa/ym. The low-frequency input capacitance at the outer gate is aa/dd. The condition |h₂₁| = 1 reads (rr²−ra²)·pp²·ω⁴+s2·ω²−ym² = 0, with s2 = aa²−bb²−2·ym·ra·pp.
-/

open Real

namespace TransitFrequencyOfATransistorWith

/-- With the output conductance and the gate-drain capacitance set to zero, the expression for the current gain at real positive p reduces to ym/(p·ca), independent of the source and drain resistances. -/
theorem gain_without_output_conductance_and_gate_drain_capacitance (p ym ca ra rb : ℝ) (hp : 0 < p) (hym : 0 < ym) (hca : 0 < ca) (hra : 0 < ra)
    (hrb : 0 < rb)
    (hne : p * (ca + 0 + (ra + rb) * ((ca + 0) * 0 + ym * 0)) + p ^ 2 * (ra + rb) * (ca * 0) ≠ 0) :
    (ym - p * (0 + ra * ((ca + 0) * 0 + ym * 0)) - p ^ 2 * ra * (ca * 0)) / (p * (ca + 0 + (ra + rb) * ((ca + 0) * 0 + ym * 0)) + p ^ 2 * (ra + rb) * (ca * 0)) = ym / (p * ca) := by
  ring

/-- The total delay aa/ym is the sum of the intrinsic delay (ca+cb)/ym, the output-conductance delay (ca+cb)·yo·rr/ym and the gate-drain delay rr·cb. -/
theorem transit_delay_eq_sum_of_three_delays (ym yo ca cb ra rb kk rr aa : ℝ) (hym : 0 < ym) (hyo : 0 < yo) (hca : 0 < ca)
    (hcb : 0 < cb) (hra : 0 < ra) (hrb : 0 < rb) (ekk : kk = (ca + cb) * yo + ym * cb)
    (err : rr = ra + rb) (eaa : aa = ca + cb + rr * kk) :
    aa / ym = (ca + cb) / ym + (ca + cb) * yo * rr / ym + rr * cb := by
  subst eaa err ekk
  field_simp
  ring

/-- The input capacitance at the outer gate, aa/dd, minus the intrinsic gate capacitance ca+cb equals ym·(cb·rb − ca·ra)/dd. -/
theorem terminal_minus_intrinsic_gate_capacitance (ym yo ca cb ra rb kk rr aa dd : ℝ) (hym : 0 < ym) (hyo : 0 < yo) (hca : 0 < ca)
    (hcb : 0 < cb) (hra : 0 < ra) (hrb : 0 < rb) (ekk : kk = (ca + cb) * yo + ym * cb)
    (err : rr = ra + rb) (eaa : aa = ca + cb + rr * kk) (edd : dd = 1 + ym * ra + yo * rr) :
    aa / dd - (ca + cb) = ym * (cb * rb - ca * ra) / dd := by
  subst edd eaa err ekk
  field_simp
  ring

/-- The difference aa − bb of the two capacitance coefficients in the current gain equals the gate-source capacitance plus kk times the drain resistance. -/
theorem difference_of_gain_capacitance_coefficients (ym yo ca cb ra rb kk rr aa bb : ℝ) (hym : 0 < ym) (hyo : 0 < yo) (hca : 0 < ca)
    (hcb : 0 < cb) (hra : 0 < ra) (hrb : 0 < rb) (ekk : kk = (ca + cb) * yo + ym * cb)
    (err : rr = ra + rb) (eaa : aa = ca + cb + rr * kk) (ebb : bb = cb + ra * kk) :
    aa - bb = ca + rb * kk := by
  subst ebb eaa err ekk
  ring

/-- The sum aa + bb of the two capacitance coefficients in the current gain equals ca + 2·cb + (2·ra + rb)·kk. -/
theorem sum_of_gain_capacitance_coefficients (ym yo ca cb ra rb kk rr aa bb : ℝ) (hym : 0 < ym) (hyo : 0 < yo) (hca : 0 < ca)
    (hcb : 0 < cb) (hra : 0 < ra) (hrb : 0 < rb) (ekk : kk = (ca + cb) * yo + ym * cb)
    (err : rr = ra + rb) (eaa : aa = ca + cb + rr * kk) (ebb : bb = cb + ra * kk) :
    aa + bb = ca + 2 * cb + (2 * ra + rb) * kk := by
  subst ebb eaa err ekk
  ring

/-- The coefficient s2 of ω² in the unity-gain condition can be written without any subtraction, as (ca + rb·kk)·(ca + 2·cb + rb·kk) + 2·ra·rb·kk² + 2·ra·ca·(ca+cb)·yo. -/
theorem unity_gain_coefficient_without_subtraction (ym yo ca cb ra rb kk rr aa bb pp s2 : ℝ) (hym : 0 < ym) (hyo : 0 < yo) (hca : 0 < ca)
    (hcb : 0 < cb) (hra : 0 < ra) (hrb : 0 < rb) (ekk : kk = (ca + cb) * yo + ym * cb)
    (err : rr = ra + rb) (eaa : aa = ca + cb + rr * kk) (ebb : bb = cb + ra * kk)
    (epp : pp = ca * cb) (es2 : s2 = aa ^ 2 - bb ^ 2 - 2 * ym * ra * pp) :
    s2 = (ca + rb * kk) * (ca + 2 * cb + rb * kk) + 2 * ra * rb * kk ^ 2 + 2 * ra * ca * (ca + cb) * yo := by
  subst es2 epp ebb eaa err ekk
  ring

end TransitFrequencyOfATransistorWith
